import Mathlib

/-!
# Lorenz number of doped graphene

An electron-doped graphene sheet with linear bands is treated in linear response, with elastic scattering described by an energy-dependent relaxation time. The Lorenz number is L = κ/(σT), where σ is the electrical conductivity and κ the electronic thermal conductivity at zero current; its reference value is L₀ = π²k²/(3e²), with k the Boltzmann constant. The energy-resolved conductivity is taken as Ξ(E) ∝ E^s near the chemical potential μ, which is measured from the Dirac point. The symbol s is this exponent, and t = (πkT/μ)². The ratio L/L₀ is built from thermal averages of Ξ(E)(E − μ)ⁿ for n = 0, 1, 2, with Ξ expanded to second order around μ. For charged impurities with a bare Coulomb potential, s = 2 and this expansion is exact.
-/

open Real

namespace LorenzNumberOfDopedGraphene

/-- For Ξ ∝ E^s with s > 0, the derivative of L/L₀ with respect to t at t = 0 is s(3s − 8)/15. -/
theorem deriv_lorenz_ratio_at_zero_of_power_law (s : ℝ) (hs : 0 < s) (hne : 1 + s * (s - 1) * 0 / 6 ≠ 0)
    (hne1 : (1 + s * (s - 1) * 0 / 6) ^ 2 ≠ 0) :
    deriv (fun t ↦ (1 + 7 * s * (s - 1) * t / 10) / (1 + s * (s - 1) * t / 6) - s ^ 2 * t / 3 / (1 + s * (s - 1) * t / 6) ^ 2) 0 = s * (3 * s - 8) / 15 := by
  have hder : HasDerivAt (fun t ↦ (1 + 7 * s * (s - 1) * t / 10) / (1 + s * (s - 1) * t / 6) - s ^ 2 * t / 3 / (1 + s * (s - 1) * t / 6) ^ 2) _ 0 :=
    (((((hasDerivAt_id' _).const_mul (7 * s * (s - 1))).div_const 10).const_add 1).fun_div ((((hasDerivAt_id' _).const_mul (s * (s - 1))).div_const 6).const_add 1) (by positivity)).fun_sub ((((hasDerivAt_id' _).const_mul (s ^ 2)).div_const 3).fun_div (((((hasDerivAt_id' _).const_mul (s * (s - 1))).div_const 6).const_add 1).fun_pow 2) (by positivity))
  rw [hder.deriv]
  ring

/-- For Ξ ∝ E², the deviation L/L₀ − 1 formed from the thermal averages equals −(4t/15)(1 − 4t/3)/(1 + t/3)² for every t > 0. -/
theorem lorenz_deviation_closed_form_of_charged_impurities (t : ℝ) (ht : 0 < t) :
    (1 + 7 * t / 5) / (1 + t / 3) - 4 * t / 3 / (1 + t / 3) ^ 2 - 1 = (-(4 * t / 15)) * (1 - 4 * t / 3) / (1 + t / 3) ^ 2 := by
  field_simp
  ring

end LorenzNumberOfDopedGraphene
